import Mathlib

/-!
# Polynomial identities for the temperature integral in Pd₂Si growth

A flat Pd₂Si layer grows between palladium and silicon while the temperature rises at a constant rate. Diffusion through the layer sets the growth rate, and the product of thickness and growth rate is K(T) = K₀ exp(−E/kT), with constant K₀, activation energy E and Boltzmann constant k. The thickness reached at temperature T involves the integral of K(T′) over the temperatures T′ from 0 to T. With u = E/kT and w = E/kT′ − u, this integral equals K(T)·(kT²/E) times the integral of exp(−w)/(1 + w/u)² over w from 0 to ∞. The theorems concern polynomial approximations to the factor 1/(1 + z)² in it, where z = w/u = T/T′ − 1 is positive for T′ below T.
-/

open Real

namespace PolynomialIdentitiesForTheTemperatureIntegral

/-- The product of (1 + z)² and the quadratic approximation 1 − 2z + 3z² to 1/(1 + z)² equals 1 + 4z³ + 3z⁴. -/
theorem one_add_sq_mul_quadratic_approximation (z : ℝ) (hz : 0 < z) :
    (1 + z) ^ 2 * (1 - 2 * z + 3 * z ^ 2) = 1 + 4 * z ^ 3 + 3 * z ^ 4 := by
  ring

/-- The product of (1 + z)² and the cubic approximation 1 − 2z + 3z² − 4z³ to 1/(1 + z)² equals 1 − 5z⁴ − 4z⁵. -/
theorem one_add_sq_mul_cubic_approximation (z : ℝ) (hz : 0 < z) :
    (1 + z) ^ 2 * (1 - 2 * z + 3 * z ^ 2 - 4 * z ^ 3) = 1 - 5 * z ^ 4 - 4 * z ^ 5 := by
  ring

end PolynomialIdentitiesForTheTemperatureIntegral
